import Mathlib

/-!
# Film composition in mixed-oxide CVD with terminal-site kinetics

Two precursors at constant partial pressures pa and pb deposit metals 1 and 2 in a growing oxide with a fixed number of surface sites. A site has type i when its last incorporated metal is i. Metal j is incorporated there irreversibly, at rate aij (a11, a12, a21, a22) times its precursor's pressure, making the site type j.

The fraction of type-1 sites is th0 initially, tht at time t and thY in steady state; tauY is its relaxation time. J1Y and J2Y are the metals' steady incorporation rates per site. The self-to-cross ratios are r1 = a11/a12 and r2 = a22/a21. Metal 1 has gas fraction f = pa/(pa+pb) and fraction FY among the metal atoms of the steadily growing film, where FY = (r1·f²+f(1−f))/QY and QY = r1·f²+2f(1−f)+r2(1−f)². The value fsY = (1−r2)/(2−r1−r2), when between 0 and 1, is the crossover gas fraction.
-/

open Real

namespace FilmCompositionInMixedOxideCvd

/-- With tauY = 1/(a21·pa + a12·pb) and thY = a21·pa·tauY, the fraction tht = thY + (th0 − thY)·exp(−t/tauY) of type-1 sites satisfies the site balance d(tht)/dt = a21·pa·(1 − tht) − a12·pb·tht. -/
theorem exponential_relaxation_solves_site_balance (a12 a21 pa pb t th0 tauY thY tht : ℝ) (ha12 : 0 < a12) (ha21 : 0 < a21) (hpa : 0 < pa)
    (hpb : 0 < pb) (ht : 0 < t) (hth0 : 0 < th0) (etauY : tauY = 1 / (a21 * pa + a12 * pb))
    (ethY : thY = a21 * pa * tauY) (etht : tht = thY + (th0 - thY) * exp ((-t) / tauY)) :
    deriv (fun t ↦ a21 * pa * (1 / (a21 * pa + a12 * pb)) + (th0 - a21 * pa * (1 / (a21 * pa + a12 * pb))) * exp ((-t) / (1 / (a21 * pa + a12 * pb)))) t = a21 * pa * (1 - tht) - a12 * pb * tht := by
  subst etht ethY etauY
  have hder : HasDerivAt (fun t ↦ a21 * pa * (1 / (a21 * pa + a12 * pb)) + (th0 - a21 * pa * (1 / (a21 * pa + a12 * pb))) * exp ((-t) / (1 / (a21 * pa + a12 * pb)))) _ t :=
    (((hasDerivAt_id' _).fun_neg.div_const (1 / (a21 * pa + a12 * pb))).exp.const_mul (th0 - a21 * pa * (1 / (a21 * pa + a12 * pb)))).const_add (a21 * pa * (1 / (a21 * pa + a12 * pb)))
  rw [hder.deriv]
  field_simp
  ring

/-- The steady fraction of type-2 sites, 1 − thY, equals a12·pb·tauY. -/
theorem steady_fraction_of_type_two_sites (a12 a21 pa pb tauY thY : ℝ) (ha12 : 0 < a12) (ha21 : 0 < a21) (hpa : 0 < pa)
    (hpb : 0 < pb) (etauY : tauY = 1 / (a21 * pa + a12 * pb)) (ethY : thY = a21 * pa * tauY) :
    1 - thY = a12 * pb * tauY := by
  subst ethY etauY
  field_simp
  ring

/-- The steady incorporation rate of metal 1 per site, with both site types contributing, equals a12·a21·tauY·pa·(r1·pa + pb), where r1 = a11/a12. -/
theorem steady_incorporation_rate_of_metal_one (a11 a12 a21 pa pb tauY thY J1Y : ℝ) (ha11 : 0 < a11) (ha12 : 0 < a12) (ha21 : 0 < a21)
    (hpa : 0 < pa) (hpb : 0 < pb) (etauY : tauY = 1 / (a21 * pa + a12 * pb))
    (ethY : thY = a21 * pa * tauY) (eJ1Y : J1Y = pa * (a11 * thY + a21 * (1 - thY))) :
    J1Y = a12 * a21 * tauY * pa * (a11 / a12 * pa + pb) := by
  subst eJ1Y ethY etauY
  field_simp
  ring

/-- The steady incorporation rate of metal 2 per site, with both site types contributing, equals a12·a21·tauY·pb·(r2·pb + pa), where r2 = a22/a21. -/
theorem steady_incorporation_rate_of_metal_two (a12 a21 a22 pa pb tauY thY J2Y : ℝ) (ha12 : 0 < a12) (ha21 : 0 < a21) (ha22 : 0 < a22)
    (hpa : 0 < pa) (hpb : 0 < pb) (etauY : tauY = 1 / (a21 * pa + a12 * pb))
    (ethY : thY = a21 * pa * tauY) (eJ2Y : J2Y = pb * (a12 * thY + a22 * (1 - thY))) :
    J2Y = a12 * a21 * tauY * pb * (a22 / a21 * pb + pa) := by
  subst eJ2Y ethY etauY
  field_simp
  ring

/-- The film fraction FY satisfies the terminal-site composition equation: the metal ratio FY/(1 − FY) of the film is the gas ratio f/(1 − f) times (r1·f + 1 − f)/(r2·(1 − f) + f), provided the denominators are nonzero. -/
theorem film_fraction_satisfies_composition_equation (r1 r2 f QY FY : ℝ) (hr1 : 0 < r1) (hr2 : 0 < r2) (hf : 0 < f) (hne : QY ≠ 0)
    (hne1 : 1 - FY ≠ 0) (hne2 : r2 * (1 - f) + f ≠ 0) (hne3 : 1 - f ≠ 0)
    (eQY : QY = r1 * f ^ 2 + 2 * f * (1 - f) + r2 * (1 - f) ^ 2)
    (eFY : FY = (r1 * f ^ 2 + f * (1 - f)) / QY) :
    FY / (1 - FY) = f / (1 - f) * (r1 * f + 1 - f) / (r2 * (1 - f) + f) := by
  subst eFY eQY
  grind

/-- For nonzero QY, the film fraction of metal 1 minus its gas fraction equals f·(1 − f)·[(1 − r2)·(1 − f) − (1 − r1)·f]/QY. -/
theorem film_fraction_minus_gas_fraction (r1 r2 f QY FY : ℝ) (hr1 : 0 < r1) (hr2 : 0 < r2) (hf : 0 < f) (hne : QY ≠ 0)
    (eQY : QY = r1 * f ^ 2 + 2 * f * (1 - f) + r2 * (1 - f) ^ 2)
    (eFY : FY = (r1 * f ^ 2 + f * (1 - f)) / QY) :
    FY - f = f * (1 - f) * ((1 - r2) * (1 - f) - (1 - r1) * f) / QY := by
  subst eFY eQY
  grind

/-- At f = fsY the film fraction of metal 1 equals its gas fraction, provided 2 − r1 − r2 and the denominator of the film fraction are nonzero. -/
theorem film_fraction_equals_gas_fraction_at_crossover (r1 r2 fsY : ℝ) (hr1 : 0 < r1) (hr2 : 0 < r2) (hne : 2 - r1 - r2 ≠ 0)
    (hne1 : r1 * fsY ^ 2 + 2 * fsY * (1 - fsY) + r2 * (1 - fsY) ^ 2 ≠ 0)
    (efsY : fsY = (1 - r2) / (2 - r1 - r2)) :
    (r1 * fsY ^ 2 + fsY * (1 - fsY)) / (r1 * fsY ^ 2 + 2 * fsY * (1 - fsY) + r2 * (1 - fsY) ^ 2) = fsY := by
  subst efsY
  grind

/-- When r2 = 1/r1, the ratio of metal 1 to metal 2 in the film is r1 times the gas ratio f/(1 − f), provided the denominators are nonzero. -/
theorem film_ratio_proportional_to_gas_ratio_for_reciprocal_rate_ratios (r1 f : ℝ) (hr1 : 0 < r1) (hf : 0 < f)
    (hne : 1 - (r1 * f ^ 2 + f * (1 - f)) / (r1 * f ^ 2 + 2 * f * (1 - f) + 1 / r1 * (1 - f) ^ 2) ≠ 0)
    (hne1 : r1 * f ^ 2 + 2 * f * (1 - f) + 1 / r1 * (1 - f) ^ 2 ≠ 0) (hne2 : 1 - f ≠ 0) :
    (r1 * f ^ 2 + f * (1 - f)) / (r1 * f ^ 2 + 2 * f * (1 - f) + 1 / r1 * (1 - f) ^ 2) / (1 - (r1 * f ^ 2 + f * (1 - f)) / (r1 * f ^ 2 + 2 * f * (1 - f) + 1 / r1 * (1 - f) ^ 2)) = r1 * f / (1 - f) := by
  grind

/-- For nonzero 2 − r1 − r2, the denominator of the film fraction at f = fsY equals (1 − r1·r2)/(2 − r1 − r2). -/
theorem film_fraction_denominator_at_crossover (r1 r2 fsY : ℝ) (hr1 : 0 < r1) (hr2 : 0 < r2) (hne : 2 - r1 - r2 ≠ 0)
    (efsY : fsY = (1 - r2) / (2 - r1 - r2)) :
    r1 * fsY ^ 2 + 2 * fsY * (1 - fsY) + r2 * (1 - fsY) ^ 2 = (1 - r1 * r2) / (2 - r1 - r2) := by
  subst efsY
  field_simp
  ring

end FilmCompositionInMixedOxideCvd
